import Mathlib

/-!
# In-phase step meandering: density at the step and wavelength against temperature

Parallel steps on a vicinal surface meander in phase during deposition. Each step exchanges atoms only with its lower terrace, where the adatom density is quasi-static and desorption and nucleation are neglected.

Lt is the step spacing, x the downhill distance from the straight step, q the meander's wavenumber along the steps, Fl the deposition flux (atoms per area and time) and Df the adatom diffusion coefficient. K0 = Df·c_eq·Γ, where c_eq is the equilibrium adatom density at a straight step and Γ = Ωβ/(k_B·T), with Ω the surface area per atom and β the step stiffness.

For the temperature dependence, tt = k_B·T, and Ea is the energy in Df·c_eq ∝ exp(−Ea/tt), with constant prefactor and constant β. The wavelength of the fastest-growing meander is taken as proportional to √(K0/(Fl·Lt)), at fixed Fl and Lt.
-/

open Real

namespace InPhaseStepMeanderingDensityAt

/-- The straight-step density gradient at x = 0 and the meander's density perturbation there, per unit step displacement, add up to K0·q²/Df, which is c_eq·Γ·q². -/
theorem first_order_density_change_at_displaced_step (q Lt Fl Df K0 : ℝ) (hq : 0 < q) (hLt : 0 < Lt) (hFl : 0 < Fl) (hDf : 0 < Df)
    (hK0 : 0 < K0) :
    deriv (fun x ↦ Fl / Df * (Lt * x - x ^ 2 / 2)) 0 + ((K0 * q ^ 2 - Fl * Lt) / Df * cosh (q * 0) + (Fl / (Df * q) - (K0 * q ^ 2 - Fl * Lt) / Df * sinh (q * Lt)) / cosh (q * Lt) * sinh (q * 0)) = K0 * q ^ 2 / Df := by
  have hder : HasDerivAt (fun x ↦ Fl / Df * (Lt * x - x ^ 2 / 2)) _ 0 :=
    (((hasDerivAt_id' _).const_mul Lt).fun_sub (((hasDerivAt_id' _).fun_pow 2).div_const 2)).const_mul (Fl / Df)
  rw [hder.deriv]
  simp
  ring

/-- For a wavelength proportional to exp(−Ea/(2·tt))/√tt, the derivative of the logarithm of the wavelength with respect to the logarithm of the temperature is (Ea/tt − 1)/2. -/
theorem deriv_log_wavelength_wrt_log_temperature (tt Ea : ℝ) (htt : 0 < tt) (hEa : 0 < Ea) :
    tt * deriv (fun tt ↦ log (1 / √tt * exp ((-Ea) / (2 * tt)))) tt = (Ea / tt - 1) / 2 := by
  have hder : HasDerivAt (fun tt ↦ log (1 / √tt * exp ((-Ea) / (2 * tt)))) _ tt :=
    (((hasDerivAt_const _ 1).fun_div ((hasDerivAt_id' _).sqrt (by positivity)) (by positivity)).fun_mul ((hasDerivAt_const _ (-Ea)).fun_div ((hasDerivAt_id' _).const_mul 2) (by positivity)).exp).log (by positivity)
  rw [hder.deriv]
  field_simp
  rw [Real.sq_sqrt (by positivity)]
  ring

end InPhaseStepMeanderingDensityAt
